import Mathlib

/-!
# Collisionless Simon-Hoh instability: the quadratic for the phase velocity

A collisionless, quasineutral plasma slab has a uniform magnetic field B0 along z, and a background electric field E0 and a density gradient along x. The ions (charge +q, mass M0) are cold, start from rest and feel no magnetic force; the electrons (charge −q) have no inertia. A small density ripple varies as exp(iky − iωt), and its variation along x is neglected. Its phase velocity u = ω/k along y then obeys the dispersion relation u² + (q·B0·L/M0)·u + q·E0·L/M0 = 0. Here L is the density gradient length, 1/L = (dn₀/dx)/n₀ with n₀ the background density, taken positive. Lcs = 4·M0·E0/(q·B0²) is the critical gradient length, and s is the ratio L/Lcs.
-/

open Real

namespace CollisionlessSimonHohInstabilityTheQuadratic

/-- At the electron drift velocity u = −E0/B0, the left side of the dispersion relation equals E0²/B0². -/
theorem dispersion_polynomial_at_electron_drift_velocity (L E0 B0 M0 q : ℝ) (hL : 0 < L) (hE0 : 0 < E0) (hB0 : 0 < B0) (hM0 : 0 < M0) (hq : 0 < q) :
    ((-E0) / B0) ^ 2 + q * B0 * L / M0 * ((-E0) / B0) + q * E0 * L / M0 = E0 ^ 2 / B0 ^ 2 := by
  field_simp
  ring

/-- When the electric field has the threshold value q·B0²·L/(4·M0), the left side of the dispersion relation is the perfect square (u + q·B0·L/(2·M0))². -/
theorem dispersion_polynomial_is_square_at_threshold_field (u L B0 M0 q : ℝ) (hL : 0 < L) (hB0 : 0 < B0) (hM0 : 0 < M0) (hq : 0 < q) :
    u ^ 2 + q * B0 * L / M0 * u + q * (q * B0 ^ 2 * L / (4 * M0)) * L / M0 = (u + q * B0 * L / (2 * M0)) ^ 2 := by
  ring

/-- For a gradient length of s times the critical one, minus one quarter of the discriminant of the quadratic for the phase velocity equals 4·s·(1 − s)·E0²/B0². -/
theorem neg_quarter_discriminant_at_fraction_of_critical_length (E0 B0 M0 q s Lcs : ℝ) (hE0 : 0 < E0) (hB0 : 0 < B0) (hM0 : 0 < M0) (hq : 0 < q)
    (hs : 0 < s) (eLcs : Lcs = 4 * M0 * E0 / (q * B0 ^ 2)) :
    q * E0 * (s * Lcs) / M0 - (q * B0 * (s * Lcs) / (2 * M0)) ^ 2 = 4 * E0 ^ 2 * s * (1 - s) / B0 ^ 2 := by
  subst eLcs
  field_simp
  ring

end CollisionlessSimonHohInstabilityTheQuadratic
